import Mathlib

/-!
# Exciton photoemission: pair kinetic energy, line position and momentum envelope

Photoemission removes the electron of an exciton and leaves the hole. The bands are parabolic, ħ = 1, and energies count from the valence band maximum.

In the first three theorems, u and w are the electron and hole masses, and momenta and positions are components along one line. s is the electron's momentum from the conduction minimum, q the exciton's total momentum minus the valley separation (conduction minimum minus valence maximum), and s − uq/(u + w) the relative momentum. y is the hole's position, r the electron's position minus the hole's, G0 the band gap and B0 the exciton binding energy.

In the last two theorems, u is the reduced mass, p the magnitude of the relative momentum, and g the inverse decay length of the unnormalised envelope exp(−g·distance). The attraction is −C/distance, with C = g/(2u) in two dimensions and g/u in three.
-/

open Real

namespace ExcitonPhotoemissionPairKineticEnergyLine

/-- The kinetic energies of the electron and the hole add up to the kinetic energy of the centre of mass plus that of the relative motion. -/
theorem pair_kinetic_energy_eq_center_of_mass_add_relative (s q u w : ℝ) (hs : 0 < s) (hq : 0 < q) (hu : 0 < u) (hw : 0 < w) :
    s ^ 2 / (2 * u) + (s - q) ^ 2 / (2 * w) = q ^ 2 / (2 * (u + w)) + (s - u * q / (u + w)) ^ 2 * (u + w) / (2 * u * w) := by
  field_simp
  ring

/-- The exciton's centre-of-mass phase minus the removed electron's plane-wave phase equals the phase of a hole with momentum q − s minus the relative momentum times r. -/
theorem phase_after_electron_projection_splits (s q u w r y : ℝ) (hs : 0 < s) (hq : 0 < q) (hu : 0 < u) (hw : 0 < w) (hr : 0 < r)
    (hy : 0 < y) :
    q * (y + u * r / (u + w)) - s * (y + r) = (q - s) * y - (s - u * q / (u + w)) * r := by
  ring

/-- The exciton's photoemission line lies below the conduction band by the binding energy plus the kinetic energy of relative motion. -/
theorem conduction_band_sub_exciton_line (s q u w G0 B0 : ℝ) (hs : 0 < s) (hq : 0 < q) (hu : 0 < u) (hw : 0 < w) (hG0 : 0 < G0)
    (hB0 : 0 < B0) :
    G0 + s ^ 2 / (2 * u) - (G0 - B0 + q ^ 2 / (2 * (u + w)) - (s - q) ^ 2 / (2 * w)) = B0 + (s - u * q / (u + w)) ^ 2 * (u + w) / (2 * u * w) := by
  field_simp
  ring

/-- In two dimensions, C times 2π/√(g² + p²), the transform of the envelope over distance, divided by (p² + g²)/(2u) gives the momentum-space envelope 2πg/(g² + p²)^(3/2). -/
theorem momentum_envelope_two_dim (u g p : ℝ) (hu : 0 < u) (hg : 0 < g) (hp : 0 < p) :
    g / (2 * u) * (2 * π / √(g ^ 2 + p ^ 2)) / ((p ^ 2 + g ^ 2) / (2 * u)) = 2 * π * g / (√(g ^ 2 + p ^ 2)) ^ 3 := by
  field_simp
  rw [Real.sq_sqrt (by positivity)]
  ring

/-- In three dimensions, C times 4π/(g² + p²), the transform of the envelope over distance, divided by (p² + g²)/(2u) gives the momentum-space envelope 8πg/(g² + p²)². -/
theorem momentum_envelope_three_dim (u g p : ℝ) (hu : 0 < u) (hg : 0 < g) (hp : 0 < p) :
    g / u * (4 * π / (g ^ 2 + p ^ 2)) / ((p ^ 2 + g ^ 2) / (2 * u)) = 8 * π * g / (g ^ 2 + p ^ 2) ^ 2 := by
  field_simp
  ring

end ExcitonPhotoemissionPairKineticEnergyLine
